import Mathlib

/-!
# Elmore delay of a copper line thinned by erosion

A copper line of length Ls, width ws, thickness ts and thickness-independent resistivity rs has its underside at height hs above a ground plane, in a dielectric of permittivity es. It belongs to a periodic array of identical lines with gaps ss; ms is the voltage across a gap divided by the line's voltage. All these are positive. Inductance and fringing fields are neglected. The resistance is Rsym = rs·Ls/(ws·ts), the ground capacitance Cgs = es·ws·Ls/hs, and the effective coupling capacitance through both sidewalls Ccs = 2·ms·es·ts·Ls/ss. With an ideal voltage source and an open far end, the Elmore delay is taken as taus = Rsym·(Cgs + Ccs)/2. Erosion thins all lines from the top by a fraction dl, to ts·(1 − dl), leaving the other parameters fixed; Rsym, Ccs and taus denote values before erosion.
-/

open Real

namespace ElmoreDelayOfACopperLine

/-- The Elmore delay equals rs·es·Ls²/2 times the sum of a ground term 1/(hs·ts) and a coupling term 2·ms/(ws·ss), which does not contain the thickness. -/
theorem elmore_delay_eq_ground_term_add_coupling_term (Ls ts ws hs ss es rs ms Ccs Cgs Rsym taus : ℝ) (hLs : 0 < Ls) (hts : 0 < ts)
    (hws : 0 < ws) (hhs : 0 < hs) (hss : 0 < ss) (hes : 0 < es) (hrs : 0 < rs) (hms : 0 < ms)
    (eCcs : Ccs = 2 * ms * es * ts * Ls / ss) (eCgs : Cgs = es * ws * Ls / hs)
    (eRsym : Rsym = rs * Ls / (ws * ts)) (etaus : taus = Rsym * (Cgs + Ccs) / 2) :
    taus = rs * es * Ls ^ 2 / 2 * (1 / (hs * ts) + 2 * ms / (ws * ss)) := by
  subst etaus eRsym eCgs eCcs
  field_simp

/-- The logarithmic derivative of the delay with respect to thickness, (ts/taus)·d(taus)/d(ts), equals −1 plus the sidewall coupling's share of the total capacitance, Ccs/(Cgs + Ccs). -/
theorem delay_log_derivative_eq_neg_one_add_coupling_fraction (Ls ts ws hs ss es rs ms Ccs Cgs Rsym taus : ℝ) (hLs : 0 < Ls) (hts : 0 < ts)
    (hws : 0 < ws) (hhs : 0 < hs) (hss : 0 < ss) (hes : 0 < es) (hrs : 0 < rs) (hms : 0 < ms)
    (eCcs : Ccs = 2 * ms * es * ts * Ls / ss) (eCgs : Cgs = es * ws * Ls / hs)
    (eRsym : Rsym = rs * Ls / (ws * ts)) (etaus : taus = Rsym * (Cgs + Ccs) / 2) :
    ts * deriv (fun ts ↦ rs * Ls / (ws * ts) * (es * ws * Ls / hs + 2 * ms * es * ts * Ls / ss) / 2) ts / taus = (-1) + Ccs / (Cgs + Ccs) := by
  subst etaus eRsym eCgs eCcs
  have hder : HasDerivAt (fun ts ↦ rs * Ls / (ws * ts) * (es * ws * Ls / hs + 2 * ms * es * ts * Ls / ss) / 2) _ ts :=
    (((hasDerivAt_const _ (rs * Ls)).fun_div ((hasDerivAt_id' _).const_mul ws) (by positivity)).fun_mul (((((hasDerivAt_id' _).const_mul (2 * ms * es)).mul_const Ls).div_const ss).const_add (es * ws * Ls / hs))).div_const 2
  rw [hder.deriv]
  field_simp
  ring

/-- The logarithmic derivative of the delay with respect to thickness equals −Cgs/(Cgs + Ccs), the negative of the ground capacitance's share of the total capacitance. -/
theorem delay_log_derivative_eq_neg_ground_fraction (Ls ts ws hs ss es rs ms Ccs Cgs Rsym taus : ℝ) (hLs : 0 < Ls) (hts : 0 < ts)
    (hws : 0 < ws) (hhs : 0 < hs) (hss : 0 < ss) (hes : 0 < es) (hrs : 0 < rs) (hms : 0 < ms)
    (eCcs : Ccs = 2 * ms * es * ts * Ls / ss) (eCgs : Cgs = es * ws * Ls / hs)
    (eRsym : Rsym = rs * Ls / (ws * ts)) (etaus : taus = Rsym * (Cgs + Ccs) / 2) :
    ts * deriv (fun ts ↦ rs * Ls / (ws * ts) * (es * ws * Ls / hs + 2 * ms * es * ts * Ls / ss) / 2) ts / taus = (-Cgs) / (Cgs + Ccs) := by
  subst etaus eRsym eCgs eCcs
  have hder : HasDerivAt (fun ts ↦ rs * Ls / (ws * ts) * (es * ws * Ls / hs + 2 * ms * es * ts * Ls / ss) / 2) _ ts :=
    (((hasDerivAt_const _ (rs * Ls)).fun_div ((hasDerivAt_id' _).const_mul ws) (by positivity)).fun_mul (((((hasDerivAt_id' _).const_mul (2 * ms * es)).mul_const Ls).div_const ss).const_add (es * ws * Ls / hs))).div_const 2
  rw [hder.deriv]
  field_simp
  ring

/-- Erosion by a fraction dl of the thickness adds the delay (Rsym·Cgs/2)·dl/(1 − dl), which does not depend on the sidewall coupling. -/
theorem erosion_added_delay_independent_of_coupling (Ls ts ws hs ss es rs ms dl Cgs Rsym Ccs taus : ℝ) (hLs : 0 < Ls) (hts : 0 < ts)
    (hws : 0 < ws) (hhs : 0 < hs) (hss : 0 < ss) (hes : 0 < es) (hrs : 0 < rs) (hms : 0 < ms)
    (hdl : 0 < dl) (hne : ws * (ts * (1 - dl)) ≠ 0) (hne1 : 1 - dl ≠ 0)
    (eCgs : Cgs = es * ws * Ls / hs) (eRsym : Rsym = rs * Ls / (ws * ts))
    (eCcs : Ccs = 2 * ms * es * ts * Ls / ss) (etaus : taus = Rsym * (Cgs + Ccs) / 2) :
    rs * Ls / (ws * (ts * (1 - dl))) * (es * ws * Ls / hs + 2 * ms * es * (ts * (1 - dl)) * Ls / ss) / 2 - taus = Rsym * Cgs / 2 * dl / (1 - dl) := by
  subst etaus eCcs eRsym eCgs
  field_simp
  ring

/-- The relative increase in delay caused by erosion equals dl/(1 − dl) times Cgs/(Cgs + Ccs), the ground capacitance's share of the total capacitance before erosion. -/
theorem erosion_relative_delay_increase_proportional_to_ground_fraction (Ls ts ws hs ss es rs ms dl Ccs Cgs Rsym taus : ℝ) (hLs : 0 < Ls) (hts : 0 < ts)
    (hws : 0 < ws) (hhs : 0 < hs) (hss : 0 < ss) (hes : 0 < es) (hrs : 0 < rs) (hms : 0 < ms)
    (hdl : 0 < dl) (hne : ws * (ts * (1 - dl)) ≠ 0) (hne1 : 1 - dl ≠ 0)
    (eCcs : Ccs = 2 * ms * es * ts * Ls / ss) (eCgs : Cgs = es * ws * Ls / hs)
    (eRsym : Rsym = rs * Ls / (ws * ts)) (etaus : taus = Rsym * (Cgs + Ccs) / 2) :
    rs * Ls / (ws * (ts * (1 - dl))) * (es * ws * Ls / hs + 2 * ms * es * (ts * (1 - dl)) * Ls / ss) / 2 / taus - 1 = Cgs / (Cgs + Ccs) * dl / (1 - dl) := by
  subst etaus eRsym eCgs eCcs
  field_simp
  ring

end ElmoreDelayOfACopperLine
